import Mathlib

/-!
# Two derivatives for the current fluctuations of the biased Poisson walk

A count n starts at 0 and jumps by +1 at the constant rate kp and by −1 at the constant rate km, with kp > km > 0. At time t its generating function is λ(z) = t⁻¹ ln⟨exp(zn)⟩ = kp(exp(z) − 1) + km(exp(−z) − 1), where z is the variable conjugate to n. The derivative dλ/dz at z = 0 is the mean current ⟨n⟩/t.

The affinity is A = ln(kp/km), and y = A/2 is half of it. Assuming local detailed balance, the mean entropy production in units of k_B is Σ = A⟨n⟩, and Var(n) Σ/⟨n⟩² = 2y coth y. The uncertainty relation Var(n) Σ/⟨n⟩² ≥ 2 thus amounts to y cosh y − sinh y ≥ 0 for y > 0. The theorems are two calculus steps in its derivation.
-/

open Real

namespace TwoDerivativesForTheCurrentFluctuations

/-- For positive jump rates, the derivative of the generating function λ(z) at z = 0, which is the mean current, equals kp − km. -/
theorem generating_function_deriv_at_zero_eq_rate_difference (kp km : ℝ) (hkp : 0 < kp) (hkm : 0 < km) :
    deriv (fun z ↦ kp * (exp z - 1) + km * (exp (-z) - 1)) 0 = kp - km := by
  have hder : HasDerivAt (fun z ↦ kp * (exp z - 1) + km * (exp (-z) - 1)) _ 0 :=
    (((hasDerivAt_id' _).exp.sub_const 1).const_mul kp).fun_add (((hasDerivAt_id' _).fun_neg.exp.sub_const 1).const_mul km)
  rw [hder.deriv]
  simp
  ring

/-- For a positive half affinity y, the derivative of y cosh y − sinh y with respect to y equals y sinh y. -/
theorem deriv_mul_cosh_sub_sinh_eq_mul_sinh (y : ℝ) (hy : 0 < y) :
    deriv (fun y ↦ y * cosh y - sinh y) y = y * sinh y := by
  have hder : HasDerivAt (fun y ↦ y * cosh y - sinh y) _ y :=
    ((hasDerivAt_id' _).fun_mul (hasDerivAt_id' _).cosh).fun_sub (hasDerivAt_id' _).sinh
  rw [hder.deriv]
  ring

end TwoDerivativesForTheCurrentFluctuations
